import Mathlib

/-!
# Percolation of sticky spheres in the Percus–Yevick closure

Identical sticky spheres of unit diameter and stickiness parameter τ are treated in the Percus–Yevick closure. Their volume fraction is et, their number density ρ = 6·et/π, and ph = et/(1 − et). The contact value of the cavity function is y1 = λτ, defining the contact amplitude λ. Then x = λ·et, and w = λ/12 weights the contact shell δ(r − 1) in the correlation functions. The mean cluster size (1 − x)⁻² diverges at the percolation threshold x = 1.

The thermal Ornstein–Zernike equation is solved in two ways. Wiener–Hopf factorisation gives the factor function Q(r) = w + a(r² − 1)/2 + b(r − 1) for 0 < r < 1. Laplace transformation gives the direct correlation function c(r), whose term linear in r inside the core is −6·et·Bt·r. D0 is the inverse structure factor at zero wavenumber, and Nn abbreviates 1 + 2·et − x(1 − et).
-/

open Real

namespace PercolationOfStickySpheresInThe

/-- The mean number of spheres touching a given one, 4πρw, equals 2x. -/
theorem coordination_number_eq_two_x (et x w : ℝ) (het : 0 < et) (hx : 0 < x) (ew : w = x / (12 * et)) :
    4 * π * (6 * et / π) * w = 2 * x := by
  subst ew
  field_simp
  ring

/-- The closed forms of the coefficients a and b of Q satisfy the first linear equation of the factorisation, (1 − 4·et)a − 6·et·b = 1 − x. -/
theorem factor_coefficients_satisfy_first_equation (et x a b : ℝ) (het : 0 < et) (hx : 0 < x) (hne : (1 - et) ^ 2 ≠ 0)
    (hne1 : 2 * (1 - et) ^ 2 ≠ 0) (ea : a = (1 + 2 * et - x * (1 - et)) / (1 - et) ^ 2)
    (eb : b = (x * (1 - et) - 3 * et) / (2 * (1 - et) ^ 2)) :
    (1 - 4 * et) * a - 6 * et * b = 1 - x := by
  subst eb ea
  grind

/-- The same a and b satisfy the second linear equation of the factorisation, (3/2)·et·a + (1 + 2·et)b = x/2. -/
theorem factor_coefficients_satisfy_second_equation (et x a b : ℝ) (het : 0 < et) (hx : 0 < x) (hne : (1 - et) ^ 2 ≠ 0)
    (hne1 : 2 * (1 - et) ^ 2 ≠ 0) (ea : a = (1 + 2 * et - x * (1 - et)) / (1 - et) ^ 2)
    (eb : b = (x * (1 - et) - 3 * et) / (2 * (1 - et) ^ 2)) :
    3 * et * a / 2 + (1 + 2 * et) * b = x / 2 := by
  subst eb ea
  grind

/-- With these a and b, the factor function at r = 0 is Q(0) = w − 1/(2(1 − et)). -/
theorem factor_function_at_origin (et x a b w : ℝ) (het : 0 < et) (hx : 0 < x) (hne : (1 - et) ^ 2 ≠ 0)
    (hne1 : 2 * (1 - et) ^ 2 ≠ 0) (hne2 : 2 * (1 - et) ≠ 0)
    (ea : a = (1 + 2 * et - x * (1 - et)) / (1 - et) ^ 2)
    (eb : b = (x * (1 - et) - 3 * et) / (2 * (1 - et) ^ 2)) (ew : w = x / (12 * et)) :
    w + a * (0 ^ 2 - 1) / 2 + b * (0 - 1) = w - 1 / (2 * (1 - et)) := by
  subst ew eb ea
  grind

/-- With the closed forms of D0 and Bt, the Laplace expression for the contact value, x·w + (1 + et/2)·D0 + 6·et·Bt, equals the expression y1 obtained by factorisation. -/
theorem laplace_and_factorisation_contact_values_agree (et x Nn w Bt D0 y1 : ℝ) (het : 0 < et) (hx : 0 < x) (hne : (1 - et) ^ 2 ≠ 0)
    (hne1 : 4 * (1 - et) ^ 4 ≠ 0) (hne2 : (1 - et) ^ 4 ≠ 0) (hne3 : 1 - et ≠ 0)
    (eNn : Nn = 1 + 2 * et - x * (1 - et)) (ew : w = x / (12 * et))
    (eBt : Bt = 2 * w * Nn / (1 - et) ^ 2 - (2 + et - x * (1 - et)) ^ 2 / (4 * (1 - et) ^ 4))
    (eD0 : D0 = Nn ^ 2 / (1 - et) ^ 4)
    (ey1 : y1 = (1 + et / 2) / (1 - et) ^ 2 - x / (1 - et) + x * w) :
    x * w + (1 + et / 2) * D0 + 6 * et * Bt = y1 := by
  subst ey1 eD0 eBt ew eNn
  field_simp
  ring

/-- Written with et = ph/(1 + ph), the volume fraction times the expression for the contact value λτ equals x²/12 − ph·x + ph + (3/2)·ph². -/
theorem volume_fraction_times_contact_value_eq_quadratic (x ph : ℝ) (hx : 0 < x) (hph : 0 < ph) (hne : (1 - ph / (1 + ph)) ^ 2 ≠ 0)
    (hne1 : 1 - ph / (1 + ph) ≠ 0) :
    ph / (1 + ph) * ((1 + ph / (1 + ph) / 2) / (1 - ph / (1 + ph)) ^ 2 - x / (1 - ph / (1 + ph)) + x * (x / (12 * (ph / (1 + ph))))) = x ^ 2 / 12 - ph * x + ph + 3 * ph ^ 2 / 2 := by
  field_simp
  ring

/-- The expression 1/12 + (3/2)(et/(1 − et))² for τ at the percolation threshold equals the Chiew–Glandt form (19·et² − 2·et + 1)/(12(1 − et)²). -/
theorem threshold_stickiness_eq_chiew_glandt_form (et : ℝ) (het : 0 < et) (hne : 1 - et ≠ 0) (hne1 : 12 * (1 - et) ^ 2 ≠ 0) :
    1 / 12 + 3 / 2 * (et / (1 - et)) ^ 2 = (19 * et ^ 2 - 2 * et + 1) / (12 * (1 - et) ^ 2) := by
  field_simp
  ring

/-- At x = 1, the structure factor at zero wavenumber, 1/D0 with D0 = Nn²/(1 − et)⁴, equals (1 − et)⁴/(9·et²). -/
theorem zero_wavenumber_structure_factor_at_threshold (et : ℝ) (het : 0 < et) (hne : (1 + 2 * et - 1 * (1 - et)) ^ 2 / (1 - et) ^ 4 ≠ 0)
    (hne1 : (1 - et) ^ 4 ≠ 0) :
    1 / ((1 + 2 * et - 1 * (1 - et)) ^ 2 / (1 - et) ^ 4) = (1 - et) ^ 4 / (9 * et ^ 2) := by
  simp
  ring

end PercolationOfStickySpheresInThe
